import Mathlib

/-!
# Weight-4 codewords and bit errors in an error-correcting memory

A memory word is protected by a binary code whose parity-check matrix has r rows and distinct columns, each with an odd number of ones. Of the a = 2^(r−1) possible odd-weight columns, b are omitted, so the code length is a − b. Inclusion–exclusion over the omitted columns gives the number of codewords of weight 4 minus the number of four-element sets of omitted columns with sum zero.

Each bit starts correct and flips in both directions at the constant rate λ. The variable x = λt is the flip rate times the elapsed time t, and (1 − exp(−2x))/2 is the probability that the bit is wrong at that time.
-/

open Real

namespace WeightCodewordsAndBitErrorsIn

/-- The inclusion–exclusion expression for the number of weight-4 codewords minus the number of zero-sum quadruples of omitted columns equals (C(a − b, 4) − C(b, 4))/(a − 3), with the binomial coefficients C written out as polynomials. -/
theorem inclusion_exclusion_eq_binomial_difference (a b : ℝ) (ha : 0 < a) (hb : 0 < b) (hne : 24 * (a - 3) ≠ 0) :
    a * (a - 1) * (a - 2) / 24 - b * (a - 1) * (a - 2) / 6 + b * (b - 1) * (a - 2) / 4 - b * (b - 1) * (b - 2) / 6 = ((a - b) * (a - b - 1) * (a - b - 2) * (a - b - 3) - b * (b - 1) * (b - 2) * (b - 3)) / (24 * (a - 3)) := by
  grind

/-- The probability p = (1 − exp(−2x))/2 that a bit is wrong satisfies the rate equation dp/dx = 1 − 2p for x > 0. -/
theorem deriv_bit_error_probability (x : ℝ) (hx : 0 < x) :
    deriv (fun x ↦ (1 - exp ((-2) * x)) / 2) x = 1 - 2 * (1 - exp ((-2) * x)) / 2 := by
  have hder : HasDerivAt (fun x ↦ (1 - exp ((-2) * x)) / 2) _ x :=
    (((hasDerivAt_id' _).const_mul (-2)).exp.const_sub 1).div_const 2
  rw [hder.deriv]
  ring

end WeightCodewordsAndBitErrorsIn
